import Mathlib

/-!
# Eley-Rideal growth of silicon nitride with site blocking by ammonia

Silicon nitride grows at one temperature from dichlorosilane (A) and ammonia (B), which compete for one kind of site in adsorption equilibrium, without dissociation or lateral interactions. Film forms when gaseous B strikes adsorbed A; adsorbed B only blocks sites. The growth rate is

G = kk·KX·p·q / (1 + KX·p + KY·q),

where p and q are the partial pressures of A and B, KX and KY their adsorption constants, and kk the rate constant times the film volume per event.

Without diluent, at total pressure t and mole fraction x of A, p = x·t and q = (1 − x)·t. Then G = kk·KX·x(1 − x)·t²/(1 + w·t), with w = KX·x + KY·(1 − x). In the theorem on composition alone, KX and KY stand for the adsorption constants multiplied by the total pressure.
-/

open Real

namespace EleyRidealGrowthOfSiliconNitride

/-- At fixed ammonia pressure q, the derivative of the growth rate with respect to the dichlorosilane pressure p is kk·KX·q(1 + KY·q)/(1 + KX·p + KY·q)², for positive pressures and constants. -/
theorem growth_rate_slope_in_dichlorosilane_pressure (p q KX KY kk : ℝ) (hp : 0 < p) (hq : 0 < q) (hKX : 0 < KX) (hKY : 0 < KY) (hkk : 0 < kk) :
    deriv (fun p ↦ kk * KX * p * q / (1 + KX * p + KY * q)) p = kk * KX * q * (1 + KY * q) / (1 + KX * p + KY * q) ^ 2 := by
  have hder : HasDerivAt (fun p ↦ kk * KX * p * q / (1 + KX * p + KY * q)) _ p :=
    (((hasDerivAt_id' _).const_mul (kk * KX)).mul_const q).fun_div ((((hasDerivAt_id' _).const_mul KX).const_add 1).add_const (KY * q)) (by positivity)
  rw [hder.deriv]
  ring

/-- At fixed dichlorosilane pressure p, the derivative of the growth rate with respect to the ammonia pressure q is kk·KX·p(1 + KX·p)/(1 + KX·p + KY·q)², for positive pressures and constants. -/
theorem growth_rate_slope_in_ammonia_pressure (p q KX KY kk : ℝ) (hp : 0 < p) (hq : 0 < q) (hKX : 0 < KX) (hKY : 0 < KY) (hkk : 0 < kk) :
    deriv (fun q ↦ kk * KX * p * q / (1 + KX * p + KY * q)) q = kk * KX * p * (1 + KX * p) / (1 + KX * p + KY * q) ^ 2 := by
  have hder : HasDerivAt (fun q ↦ kk * KX * p * q / (1 + KX * p + KY * q)) _ q :=
    ((hasDerivAt_id' _).const_mul (kk * KX * p)).fun_div (((hasDerivAt_id' _).const_mul KY).const_add (1 + KX * p)) (by positivity)
  rw [hder.deriv]
  ring

/-- At fixed total pressure, the composition factor x(1 − x)/(1 + KX·x + KY·(1 − x)) of the growth rate equals the reciprocal of (1 + KX)/(1 − x) + (1 + KY)/x, for positive x, KX, KY and nonzero denominators. Here KX and KY are the adsorption constants multiplied by the total pressure. -/
theorem composition_factor_as_reciprocal_of_sum (KX KY x : ℝ) (hKX : 0 < KX) (hKY : 0 < KY) (hx : 0 < x)
    (hne : 1 + KX * x + KY * (1 - x) ≠ 0) (hne1 : (1 + KX) / (1 - x) + (1 + KY) / x ≠ 0)
    (hne2 : 1 - x ≠ 0) :
    x * (1 - x) / (1 + KX * x + KY * (1 - x)) = 1 / ((1 + KX) / (1 - x) + (1 + KY) / x) := by
  field_simp
  ring

/-- At fixed composition, the factor t²/(1 + w·t) of the growth rate has derivative t(2 + w·t)/(1 + w·t)² with respect to the total pressure t, for positive t and w. -/
theorem total_pressure_factor_slope_at_fixed_composition (t w : ℝ) (ht : 0 < t) (hw : 0 < w) :
    deriv (fun t ↦ t ^ 2 / (1 + w * t)) t = t * (2 + w * t) / (1 + w * t) ^ 2 := by
  have hder : HasDerivAt (fun t ↦ t ^ 2 / (1 + w * t)) _ t :=
    ((hasDerivAt_id' _).fun_pow 2).fun_div (((hasDerivAt_id' _).const_mul w).const_add 1) (by positivity)
  rw [hder.deriv]
  ring

end EleyRidealGrowthOfSiliconNitride
